import Mathlib

/-!
# Free-molecular heat conduction between coaxial cylinders: two algebraic steps

A collisionless gas carries heat between a rod at temperature T₁ and a coaxial tube at T₂. Walls re-emit molecules diffusely, either thermalised or with unchanged energy. Each molecule has js classical internal degrees of freedom, so the heat-capacity ratio is γ = (5 + js)/(3 + js), and molecules thermalised at T carry mean energy (2 + js/2)kT, with k Boltzmann's constant.

Call a molecule hot if last thermalised on the rod. Then ws is the average of the hot fractions leaving the rod and returning to it, and sr = √(T₁/T₂). Relative to a gauge at T₂, the gas at the rod's surface has pressure ws·sr + 1 − ws and density ws/sr + 1 − ws. The heat-flux formula is proportional to p/√T (pressure p, temperature T), so their product is the squared ratio of its values with surface and with gauge readings.
-/

open Real

namespace FreeMolecularHeatConductionBetweenCoaxial

/-- For js > 0 internal degrees of freedom and γ = (5 + js)/(3 + js), the factor (γ + 1)/(2(γ − 1)), with nonzero denominator, equals 2 + js/2, the mean energy of an effusing molecule in units of kT. -/
theorem heat_capacity_ratio_factor_eq_energy_coefficient (js : ℝ) (hjs : 0 < js) (hne : 2 * ((5 + js) / (3 + js) - 1) ≠ 0) :
    ((5 + js) / (3 + js) + 1) / (2 * ((5 + js) / (3 + js) - 1)) = 2 + js / 2 := by
  field_simp
  ring

/-- For positive sr and ws, the product of the relative pressure ws·sr + 1 − ws and the relative density ws/sr + 1 − ws at the rod's surface equals 1 + ws(1 − ws)(sr − 1)²/sr. -/
theorem relative_surface_pressure_times_density (sr ws : ℝ) (hsr : 0 < sr) (hws : 0 < ws) :
    (ws * sr + 1 - ws) * (ws / sr + 1 - ws) = 1 + ws * (1 - ws) * (sr - 1) ^ 2 / sr := by
  field_simp
  ring

end FreeMolecularHeatConductionBetweenCoaxial
